import Mathlib

/-!
# Escape of an adatom through a partially absorbing window in an island edge

An adatom diffuses with diffusion constant Ds on a round island top of radius Rs. The rim reflects except at a window of half-width aa and half-angle ε = aa/Rs, where the outward flux is ks times the probability density. Set λ = Ds/(ks·aa). On the window the mean escape time is π·Rs·P/ks, where P(θ) is the normalised flux profile along the rim. Its rescaled form is p(x) = εP, with x = θ/ε. In the first theorem, w is a value of p.

The last theorem concerns a lattice model of the window with spacing bs. There w is the extra barrier at the window divided by the thermal energy, rho1 is the density at the last site, one spacing from the rim, and the outward flux is assumed to be jflux = (Ds/bs)·exp(−w)·rho1. All quantities are positive.
-/

open Real

namespace EscapeOfAnAdatomThroughA

/-- With P = w/ε, the expression π·Rs·P/ks for the mean escape time on the window equals (Rs²/Ds)·π·λ·w. -/
theorem window_escape_time_in_rescaled_form (Rs Ds ks aa w : ℝ) (hRs : 0 < Rs) (hDs : 0 < Ds) (hks : 0 < ks) (haa : 0 < aa)
    (hw : 0 < w) :
    π * Rs * (w / (aa / Rs)) / ks = Rs ^ 2 / Ds * π * (Ds / (ks * aa)) * w := by
  field_simp

/-- The term (Rs²/Ds)·π·λ/2 equals the crossing time π·Rs²/(2·aa·ks), the island area divided by the product of the window's full width and ks. -/
theorem barrier_term_eq_crossing_time (Rs Ds ks aa : ℝ) (hRs : 0 < Rs) (hDs : 0 < Ds) (hks : 0 < ks) (haa : 0 < aa) :
    Rs ^ 2 / Ds * π * (Ds / (ks * aa)) / 2 = π * Rs ^ 2 / (2 * aa * ks) := by
  field_simp

/-- In the lattice model, Ds times the density extrapolated linearly to the rim, rho1 − jflux·bs/Ds, divided by the flux jflux equals bs·(exp(w) − 1). This ratio is the length Ds/ks. -/
theorem lattice_absorption_length_from_extra_barrier (Ds bs rho1 w jflux : ℝ) (hDs : 0 < Ds) (hbs : 0 < bs) (hrho1 : 0 < rho1) (hw : 0 < w)
    (ejflux : jflux = Ds / bs * exp (-w) * rho1) :
    Ds * (rho1 - jflux * bs / Ds) / jflux = bs * (exp w - 1) := by
  subst ejflux
  simp only [Real.exp_add, Real.exp_sub, Real.exp_neg]
  field_simp

end EscapeOfAnAdatomThroughA
